import Mathlib

/-!
# Terminal current of a partly depleted layer under a voltage ramp

A layer of thickness L and permittivity ε has conductivity σ except in a depleted part of thickness d, which carries only displacement current. The voltage across the layer rises as βt from t = 0. Here s = tσ/ε, f = d/L, ee = EσL/(βε) with E the added field in the conducting part, and jj = JL/(εβ) with J the total current density. A weight rises by q across the conducting part and 1 − q across the depleted part.

In a network, contacts 1 and 4 have weights 0 and 1, inner nodes 2 and 3 weights w2 and w3. Currents u, v, k, f24, f34 run 1→2, 1→3, 2→3, 2→4, 3→4; r2 and r3 are the net outflows from nodes 2 and 3. In the planar field, x and y are coordinates, a and b constants.
-/

open Real

namespace TerminalCurrentOfAPartlyDepleted

/-- The planar current density with x-component a + bπx cos(πy) and y-component −b sin(πy) has zero divergence. -/
theorem planar_current_density_divergence_zero (x y a b : ℝ) (hx : 0 < x) (hy : 0 < y) (ha : 0 < a) (hb : 0 < b) :
    deriv (fun x ↦ a + b * π * x * cos (π * y)) x + deriv (fun y ↦ (-b) * sin (π * y)) y = 0 := by
  have hder1 : HasDerivAt (fun x ↦ a + b * π * x * cos (π * y)) _ x :=
    (((hasDerivAt_id' _).const_mul (b * π)).mul_const (cos (π * y))).const_add a
  have hder2 : HasDerivAt (fun y ↦ (-b) * sin (π * y)) _ y :=
    ((hasDerivAt_id' _).const_mul π).sin.const_mul (-b)
  rw [hder1.deriv, hder2.deriv]
  ring

/-- The sum of the edge currents, each times the rise of the weight along its edge, equals the current into contact 4 minus the weighted net outflows w2·r2 and w3·r3 of the inner nodes. -/
theorem weighted_edge_sum_eq_contact_current_sub_residuals (u v k w2 w3 r2 r3 f24 f34 : ℝ) (ef24 : f24 = u - k + r2) (ef34 : f34 = v + k + r3) :
    u * w2 + v * w3 + k * (w3 - w2) + f24 * (1 - w2) + f34 * (1 - w3) = f24 + f34 - w2 * r2 - w3 * r3 := by
  subst ef34 ef24
  ring

/-- The field ee = (1 − e^(−fs))/f in the conducting part changes with s at the rate 1 − f·ee. -/
theorem conducting_field_satisfies_rate_equation (s f ee : ℝ) (hs : 0 < s) (hf : 0 < f) (eee : ee = (1 - exp ((-f) * s)) / f) :
    deriv (fun s ↦ (1 - exp ((-f) * s)) / f) s = 1 - f * ee := by
  subst eee
  have hder : HasDerivAt (fun s ↦ (1 - exp ((-f) * s)) / f) _ s :=
    (((hasDerivAt_id' _).const_mul (-f)).exp.const_sub 1).div_const f
  rw [hder.deriv]
  field_simp
  ring

/-- In the conducting part, the conduction current ee and the displacement current, the derivative of ee with respect to s, add up to the total current jj. -/
theorem conduction_add_displacement_eq_total_current (s f ee jj : ℝ) (hs : 0 < s) (hf : 0 < f) (eee : ee = (1 - exp ((-f) * s)) / f)
    (ejj : jj = 1 + (1 - f) * (1 - exp ((-f) * s)) / f) :
    ee + deriv (fun s ↦ (1 - exp ((-f) * s)) / f) s = jj := by
  subst ejj eee
  have hder : HasDerivAt (fun s ↦ (1 - exp ((-f) * s)) / f) _ s :=
    (((hasDerivAt_id' _).const_mul (-f)).exp.const_sub 1).div_const f
  rw [hder.deriv]
  field_simp
  ring

/-- The total current jj equals the constant 1/f minus the exponential term (1 − f)e^(−fs)/f. -/
theorem total_current_eq_plateau_sub_exponential (s f jj : ℝ) (hs : 0 < s) (hf : 0 < f)
    (ejj : jj = 1 + (1 - f) * (1 - exp ((-f) * s)) / f) :
    jj = 1 / f - (1 - f) * exp ((-f) * s) / f := by
  subst ejj
  field_simp
  ring

/-- The early tangent 1 + (1 − f)s of the current has the plateau value 1/f at s = 1/f. -/
theorem early_tangent_meets_plateau_at_inv_f (f : ℝ) (hf : 0 < f) :
    1 + (1 - f) * (1 / f) = 1 / f := by
  field_simp
  ring

/-- The ratio of the conduction current in the conducting part to the total current is (1 − e^(−fs))/(1 − (1 − f)e^(−fs)). -/
theorem conduction_to_total_current_ratio (s f ee jj : ℝ) (hs : 0 < s) (hf : 0 < f) (hne : jj ≠ 0)
    (hne1 : 1 - (1 - f) * exp ((-f) * s) ≠ 0) (eee : ee = (1 - exp ((-f) * s)) / f)
    (ejj : jj = 1 + (1 - f) * (1 - exp ((-f) * s)) / f) :
    ee / jj = (1 - exp ((-f) * s)) / (1 - (1 - f) * exp ((-f) * s)) := by
  subst ejj eee
  field_simp
  ring

/-- The total current in the conducting part times q, plus the displacement current in the depleted part times 1 − q, equals jj for every positive q. -/
theorem weighted_total_current_independent_of_weight (s f q ee jj : ℝ) (hs : 0 < s) (hf : 0 < f) (hq : 0 < q)
    (eee : ee = (1 - exp ((-f) * s)) / f) (ejj : jj = 1 + (1 - f) * (1 - exp ((-f) * s)) / f) :
    q * (ee + deriv (fun s ↦ (1 - exp ((-f) * s)) / f) s) + (1 - q) * (1 - (1 - f) * deriv (fun s ↦ (1 - exp ((-f) * s)) / f) s) / f = jj := by
  subst ejj eee
  have hder : HasDerivAt (fun s ↦ (1 - exp ((-f) * s)) / f) _ s :=
    (((hasDerivAt_id' _).const_mul (-f)).exp.const_sub 1).div_const f
  rw [hder.deriv]
  field_simp
  ring

end TerminalCurrentOfAPartlyDepleted
